import Mathlib

/-!
# Singlet yield of an electron–hole pair coupled to one proton: low-field effect and hyperfine saturation

A trapped electron and hole (spins S₁, S₂) start as a singlet, and S₁ couples isotropically to one unpolarised proton (spin I). In angular-frequency units, H = a I·S₁ + w(S₁z+S₂z), with hyperfine constant a and common Larmor frequency w = γₑB in a field B along z. Singlets and triplets decay at the same rate k, and spin relaxation is omitted.

The singlet probability oscillates at the signed angular frequencies Om = √(a²+w²), n1 = (a+Om−w)/2, n2 = (a−Om+w)/2, n3 = (a+Om+w)/2 and n4 = (a−Om−w)/2. Each frequency ν enters the singlet yield through f(ν) = k²/(k²+ν²).

Two approximations to the yield are taken as given: the low-field form Plow = 3/8 + k²/(4k²+w²) for k, w ≪ a, and the high-field form 3/8 + w²/[8(a²+w²)] for k ≪ a, w.
-/

open Real

namespace SingletYieldOfAnElectronHole

/-- The expression 3/8 + f(w/2)/4, with the Lorentzian f taken at half the Larmor frequency, equals the low-field form Plow of the singlet yield. -/
theorem low_field_form_eq_lorentzian_at_half_larmor (w k Plow : ℝ) (hw : 0 < w) (hk : 0 < k)
    (ePlow : Plow = 3 / 8 + k ^ 2 / (4 * k ^ 2 + w ^ 2)) :
    3 / 8 + k ^ 2 / (k ^ 2 + (w / 2) ^ 2) / 4 = Plow := by
  subst ePlow
  field_simp
  ring

/-- At zero field, the low-field form of the singlet yield equals 5/8 for any positive decay rate k. -/
theorem low_field_form_at_zero_field_eq_five_eighths (k : ℝ) (hk : 0 < k) (hne : 4 * k ^ 2 + 0 ^ 2 ≠ 0) :
    3 / 8 + k ^ 2 / (4 * k ^ 2 + 0 ^ 2) = 5 / 8 := by
  field_simp
  ring

/-- When the Larmor frequency is twice the decay rate, w = 2k, the low-field form of the singlet yield equals 1/2. -/
theorem low_field_form_at_twice_decay_rate_eq_half (k : ℝ) (hk : 0 < k) :
    3 / 8 + k ^ 2 / (4 * k ^ 2 + (2 * k) ^ 2) = 1 / 2 := by
  field_simp
  ring

/-- When the Larmor frequency equals the hyperfine constant, w = a, the high-field form of the singlet yield equals 7/16. -/
theorem high_field_form_at_hyperfine_constant_eq_seven_sixteenths (a : ℝ) (ha : 0 < a) :
    3 / 8 + a ^ 2 / (8 * (a ^ 2 + a ^ 2)) = 7 / 16 := by
  field_simp
  ring

end SingletYieldOfAnElectronHole
